import Mathlib

/-!
# Dislocation density from counted marks: likelihood and reading errors

Threading dislocations in a GaN film are counted as marks in non-overlapping square frames of equal size, each mark being taken as one dislocation. The premises are that counts in disjoint areas are independent and Poisson distributed, with the same areal density r in all frames. For one class of marks, kk is the total count over all frames, treated as a positive real number. The number of frames is nn, the side length of each frame is ss, and B is the total area of the frames, nn · ss². Up to terms without r, the log-likelihood of the density is kk · log r − r · B, where log is the natural logarithm. The density estimate is kk / B, written out as kk / (nn · ss²).
-/

open Real

namespace DislocationDensityFromCountedMarksLikelihood

/-- The derivative of the log-likelihood with respect to the dislocation density is zero at the density equal to the total count divided by the total area. -/
theorem log_likelihood_stationary_at_count_over_area (kk B : ℝ) (hkk : 0 < kk) (hB : 0 < B) :
    deriv (fun r ↦ kk * log r - r * B) (kk / B) = 0 := by
  have hder : HasDerivAt (fun r ↦ kk * log r - r * B) _ (kk / B) :=
    (((hasDerivAt_id' _).log (by positivity)).const_mul kk).fun_sub ((hasDerivAt_id' _).mul_const B)
  rw [hder.deriv]
  field_simp
  ring

/-- The derivative of the logarithm of the density estimate with respect to the total count, at fixed frame number and side length, is one divided by the count. -/
theorem deriv_log_density_estimate_wrt_count (kk nn ss : ℝ) (hkk : 0 < kk) (hnn : 0 < nn) (hss : 0 < ss) :
    deriv (fun kk ↦ log (kk / (nn * ss ^ 2))) kk = 1 / kk := by
  have hder : HasDerivAt (fun kk ↦ log (kk / (nn * ss ^ 2))) _ kk :=
    ((hasDerivAt_id' _).div_const (nn * ss ^ 2)).log (by positivity)
  rw [hder.deriv]
  field_simp

/-- The derivative of the logarithm of the density estimate with respect to the side length of the frames, at fixed count and frame number, is minus two divided by the side length. -/
theorem deriv_log_density_estimate_wrt_side (kk nn ss : ℝ) (hkk : 0 < kk) (hnn : 0 < nn) (hss : 0 < ss) :
    deriv (fun ss ↦ log (kk / (nn * ss ^ 2))) ss = (-2) / ss := by
  have hder : HasDerivAt (fun ss ↦ log (kk / (nn * ss ^ 2))) _ ss :=
    ((hasDerivAt_const _ kk).fun_div (((hasDerivAt_id' _).fun_pow 2).const_mul nn) (by positivity)).log (by positivity)
  rw [hder.deriv]
  field_simp
  ring

end DislocationDensityFromCountedMarksLikelihood
